import Mathlib

/-!
# The spurious pressure of the second-order density functional and its correction

A fixed hard sphere of excluded volume Vs and surface area As is inserted into a classical liquid of number density rho, pressure Pb and zero-wave-number structure factor Sz. The excess free energy is expanded to second order about the uniform liquid (the hypernetted-chain or HNC functional). The direct correlation function has the volume integral c₀ = (1 − 1/Sz)/rho.

For a large solute, with terms smaller than the area dropped, the HNC insertion work is taken as Pa·Vs + sg·As. Here Pa is the HNC pressure, given by Pa/(k_B·T) = rho − rho²·c₀/2 at temperature T, and sg is the surface coefficient. The partial molar volume of the solute is taken as Vs − Gs·As/rho, where Gs is the adsorption (excess particle number per area) at a flat wall. The difference Pa − Pb is the spurious pressure.
-/

open Real

namespace TheSpuriousPressureOfTheSecond

/-- For positive rho and Sz, substituting c₀ = (1 − 1/Sz)/rho into rho − rho²·c₀/2, the HNC pressure divided by k_B·T, gives rho·(1 + 1/Sz)/2. -/
theorem hnc_pressure_in_terms_of_structure_factor (Sz rho : ℝ) (hSz : 0 < Sz) (hrho : 0 < rho) :
    rho - rho ^ 2 * ((1 - 1 / Sz) / rho) / 2 = rho * (1 + 1 / Sz) / 2 := by
  field_simp
  ring

/-- With all quantities positive, subtracting the spurious pressure times the partial molar volume Vs − Gs·As/rho from the HNC work Pa·Vs + sg·As leaves the volume term Pb·Vs plus a surface term with coefficient sg + (Pa − Pb)·Gs/rho. -/
theorem corrected_work_has_true_pressure_volume_term (rho Pa Pb Vs As sg Gs : ℝ) (hrho : 0 < rho) (hPa : 0 < Pa) (hPb : 0 < Pb) (hVs : 0 < Vs)
    (hAs : 0 < As) (hsg : 0 < sg) (hGs : 0 < Gs) :
    Pa * Vs + sg * As - (Pa - Pb) * (Vs - Gs * As / rho) = Pb * Vs + (sg + (Pa - Pb) * Gs / rho) * As := by
  ring

end TheSpuriousPressureOfTheSecond
